import Mathlib

/-!
# Nitrogen incorporation in InPN under a regular step train

In steady vapour-phase growth of dilute InP₁₋ₓNₓ, nitrogen is supplied at a constant rate J per group-V surface site and desorbs with rate constant k. Each site starts free of nitrogen, and t is its age. Nitrogen neither hops between sites, rides up to the next layer, nor affects burial; blocking by occupied sites is neglected. The probability that a site holds nitrogen obeys dp/dt = J − kp.

Let G be the growth rate in monolayers per second and u = k/G. Random burial at rate G gives the nitrogen fraction x₀ = J/(G + k). A regular step train buries every site at age 1/G, giving x = (J/k)[1 − exp(−u)]. Their ratio is R(u) = x/x₀ = (1 + u)[1 − exp(−u)]/u. The derivatives below are with respect to t and u, respectively.
-/

open Real

namespace NitrogenIncorporationInInpnUnderA

/-- For positive J, k and site age t, the nitrogen occupation probability p(t) = (J/k)[1 − exp(−kt)] satisfies the rate equation dp/dt = J − kp. -/
theorem site_occupation_satisfies_rate_equation (J k t : ℝ) (hJ : 0 < J) (hk : 0 < k) (ht : 0 < t) :
    deriv (fun t ↦ J / k * (1 - exp ((-k) * t))) t = J - k * (J / k * (1 - exp ((-k) * t))) := by
  have hder : HasDerivAt (fun t ↦ J / k * (1 - exp ((-k) * t))) _ t :=
    (((hasDerivAt_id' _).const_mul (-k)).exp.const_sub 1).const_mul (J / k)
  rw [hder.deriv]
  field_simp
  ring

/-- For u > 0, the ratio R(u) = (1 + u)[1 − exp(−u)]/u of the nitrogen fractions for regular and random burial has the derivative dR/du = [(1 + u + u²)exp(−u) − 1]/u². -/
theorem derivative_of_regular_to_random_burial_ratio (u : ℝ) (hu : 0 < u) :
    deriv (fun u ↦ (1 + u) * (1 - exp (-u)) / u) u = ((1 + u + u ^ 2) * exp (-u) - 1) / u ^ 2 := by
  have hder : HasDerivAt (fun u ↦ (1 + u) * (1 - exp (-u)) / u) _ u :=
    (((hasDerivAt_id' _).const_add 1).fun_mul ((hasDerivAt_id' _).fun_neg.exp.const_sub 1)).fun_div (hasDerivAt_id' _) (by positivity)
  rw [hder.deriv]
  ring

end NitrogenIncorporationInInpnUnderA
